import Mathlib

/-!
# Square-root factor of heterogeneous couplings in a diatomic molecule

Consider a field-free diatomic molecule in the Hund's case (a) basis, with angular momenta in units of ħ. The symbol j is the total angular momentum quantum number J, and om is the projection Ω of the total angular momentum on the internuclear axis. Heterogeneous perturbations couple basis states whose values of Ω differ by one. They arise from the L-uncoupling and S-uncoupling parts of the rotational Hamiltonian, whose matrix elements for Ω → Ω ± 1 are proportional to √(J(J+1) − Ω(Ω ± 1)). This form is taken as given. The theorems are algebraic identities that rewrite the expression under the root, with j and om treated as positive real numbers.
-/

open Real

namespace SquareRootFactorOfHeterogeneousCouplings

/-- For positive J and Ω, the radicand J(J+1) − Ω(Ω+1) of the coupling from Ω to Ω + 1 equals (J + ½)² − (Ω + ½)². -/
theorem omega_raising_radicand_eq_difference_of_squares (j om : ℝ) (hj : 0 < j) (hom : 0 < om) :
    j * (j + 1) - om * (om + 1) = (j + 1 / 2) ^ 2 - (om + 1 / 2) ^ 2 := by
  ring

/-- For positive J and Ω, the radicand J(J+1) − Ω(Ω−1) of the coupling from Ω to Ω − 1 equals (J + ½)² − (Ω − ½)². -/
theorem omega_lowering_radicand_eq_difference_of_squares (j om : ℝ) (hj : 0 < j) (hom : 0 < om) :
    j * (j + 1) - om * (om - 1) = (j + 1 / 2) ^ 2 - (om - 1 / 2) ^ 2 := by
  ring

end SquareRootFactorOfHeterogeneousCouplings
